import Mathlib

/-!
# Thermal emission and oxide growth on a silicon wafer: temperature derivatives

A flat silicon wafer is heated and emits thermal radiation from both faces, with an emittance that is the same on both and independent of temperature. An oxide grows on it from bare silicon at a steady temperature, in the linear regime: the thickness increases at the constant rate C·exp(−E1/T).

T is the absolute temperature of the wafer, and u is a deviation from it. b is the emittance times the Stefan–Boltzmann constant, so each face emits b·T⁴ per unit area. C is the prefactor of the growth rate, independent of temperature, and t is the growth time. E1 is the activation energy divided by the Boltzmann constant. The oxide thickness after the time t is C·t·exp(−E1/T), and log is the natural logarithm.
-/

open Real

namespace ThermalEmissionAndOxideGrowthOn

/-- The emission from both faces per unit wafer area, 2b(T + u)⁴, has the derivative 8bT³ with respect to the temperature deviation u at u = 0. -/
theorem deriv_two_face_emission (T b : ℝ) (hT : 0 < T) (hb : 0 < b) :
    deriv (fun u ↦ 2 * b * (T + u) ^ 4) 0 = 8 * b * T ^ 3 := by
  have hder : HasDerivAt (fun u ↦ 2 * b * (T + u) ^ 4) _ 0 :=
    (((hasDerivAt_id' _).const_add T).fun_pow 4).const_mul (2 * b)
  rw [hder.deriv]
  ring

/-- At fixed growth time, the derivative of the logarithm of the oxide thickness with respect to the temperature T is E1/T². -/
theorem deriv_log_oxide_thickness (T C t E1 : ℝ) (hT : 0 < T) (hC : 0 < C) (ht : 0 < t) (hE1 : 0 < E1) :
    deriv (fun T ↦ log (C * t * exp ((-E1) / T))) T = E1 / T ^ 2 := by
  have hder : HasDerivAt (fun T ↦ log (C * t * exp ((-E1) / T))) _ T :=
    (((hasDerivAt_const _ (-E1)).fun_div (hasDerivAt_id' _) (by positivity)).exp.const_mul (C * t)).log (by positivity)
  rw [hder.deriv]
  field_simp
  ring

end ThermalEmissionAndOxideGrowthOn
